import Mathlib

/-!
# Random condensation of a mixed organosilane sol: branching and moment identities

In an organosilane sol, precursor molecules (units) condense randomly, irreversibly and without loops. A precursor's functionality f counts its condensable groups, all equally reactive; fb is the mole average ⟨f⟩, and fe = ⟨f²⟩/⟨f⟩. The conversion p is the fraction of groups consumed; pt is its value at reduced time tau, where d(tau) = K(N/V)dt for N units in volume V, each intermolecular pair of free groups reacting at rate K/V. A molecule's size counts its units. Q01 is the number of free groups per unit; Q11 is size times number of free groups, summed over molecules and divided by N; yp is the mean number of free groups on the molecule carrying a random free group. In mixtures with a trifunctional precursor, x is the co-precursor's mole fraction and fq its functionality. The variable s is a generating function's argument.
-/

open Real

namespace RandomCondensationOfAMixedOrganosilane

/-- For a trifunctional precursor mixed with a mole fraction x of a tetrafunctional one, take the generating function of the number of outgoing bonds of a unit reached along a bond. Its derivative at s = 1, the mean number of such bonds, is p(fe − 1) with fe = (9(1 − x) + 16x)/(3 + x). -/
theorem mean_offspring_in_tri_tetrafunctional_mixture (p x : ℝ) (hp : 0 < p) (hx : 0 < x) :
    deriv (fun s ↦ (3 * (1 - x) * (1 - p + p * s) ^ 2 + 4 * x * (1 - p + p * s) ^ 3) / (3 + x)) 1 = p * ((9 * (1 - x) + 16 * x) / (3 + x) - 1) := by
  have hder : HasDerivAt (fun s ↦ (3 * (1 - x) * (1 - p + p * s) ^ 2 + 4 * x * (1 - p + p * s) ^ 3) / (3 + x)) _ 1 :=
    ((((((hasDerivAt_id' _).const_mul p).const_add (1 - p)).fun_pow 2).const_mul (3 * (1 - x))).fun_add (((((hasDerivAt_id' _).const_mul p).const_add (1 - p)).fun_pow 3).const_mul (4 * x))).div_const (3 + x)
  rw [hder.deriv]
  field_simp
  ring

/-- With the conversion pt = fb·tau/(1 + fb·tau), the number of free groups per unit, Q01 = fb(1 − pt), has the derivative −Q01² with respect to tau, for tau > 0. -/
theorem free_groups_obey_second_order_rate_law (fb tau pt Q01 : ℝ) (hfb : 0 < fb) (htau : 0 < tau)
    (ept : pt = fb * tau / (1 + fb * tau)) (eQ01 : Q01 = fb * (1 - pt)) :
    deriv (fun tau ↦ fb * (1 - fb * tau / (1 + fb * tau))) tau = -Q01 ^ 2 := by
  subst eQ01 ept
  have hder : HasDerivAt (fun tau ↦ fb * (1 - fb * tau / (1 + fb * tau))) _ tau :=
    ((((hasDerivAt_id' _).const_mul fb).fun_div (((hasDerivAt_id' _).const_mul fb).const_add 1) (by positivity)).const_sub 1).const_mul fb
  rw [hder.deriv]
  field_simp
  ring

/-- The expression yp = 1 + (fe − 1)(1 − p)/(1 − p(fe − 1)) for the mean number of free groups on the molecule carrying a random free group satisfies (yp − 2)/(yp − 1) = (fe − 2)/((fe − 1)(1 − p)), provided the denominators are nonzero. -/
theorem mean_free_groups_closed_form_satisfies_ratio_relation (p fe yp : ℝ) (hp : 0 < p) (hfe : 0 < fe) (hne : 1 - p * (fe - 1) ≠ 0)
    (hne1 : yp - 1 ≠ 0) (hne2 : (fe - 1) * (1 - p) ≠ 0)
    (eyp : yp = 1 + (fe - 1) * (1 - p) / (1 - p * (fe - 1))) :
    (yp - 2) / (yp - 1) = (fe - 2) / ((fe - 1) * (1 - p)) := by
  subst eyp
  grind

/-- With pt = fb·tau/(1 + fb·tau), the expression 1 + fb·pt/(1 − pt(fe − 1)) for the weight-average size has the derivative Q11² with respect to tau, where Q11 = Q01/(1 − pt(fe − 1)) and Q01 = fb(1 − pt). This holds for tau > 0 and pt(fe − 1) ≠ 1. -/
theorem weight_average_size_formula_satisfies_moment_equation (fe fb tau pt Q01 Q11 : ℝ) (hfe : 0 < fe) (hfb : 0 < fb) (htau : 0 < tau)
    (hne : 1 - pt * (fe - 1) ≠ 0) (hne1 : 1 - fb * tau / (1 + fb * tau) * (fe - 1) ≠ 0)
    (ept : pt = fb * tau / (1 + fb * tau)) (eQ01 : Q01 = fb * (1 - pt))
    (eQ11 : Q11 = Q01 * (1 / (1 - pt * (fe - 1)))) :
    deriv (fun tau ↦ 1 + fb * (fb * tau / (1 + fb * tau)) / (1 - fb * tau / (1 + fb * tau) * (fe - 1))) tau = Q11 ^ 2 := by
  subst eQ11 eQ01 ept
  have hder : HasDerivAt (fun tau ↦ 1 + fb * (fb * tau / (1 + fb * tau)) / (1 - fb * tau / (1 + fb * tau) * (fe - 1))) _ tau :=
    (((((hasDerivAt_id' _).const_mul fb).fun_div (((hasDerivAt_id' _).const_mul fb).const_add 1) (by positivity)).const_mul fb).fun_div (((((hasDerivAt_id' _).const_mul fb).fun_div (((hasDerivAt_id' _).const_mul fb).const_add 1) (by positivity)).mul_const (fe - 1)).const_sub 1) hne1).const_add 1
  rw [hder.deriv]
  field_simp
  ring

/-- For a trifunctional precursor mixed with a mole fraction x of a co-precursor of functionality fq, the functionality averaged over groups, ⟨f²⟩/⟨f⟩, equals 3 + x·fq(fq − 3)/⟨f⟩, where ⟨f⟩ = 3(1 − x) + x·fq is nonzero. -/
theorem group_averaged_functionality_with_co_precursor (x fq : ℝ) (hx : 0 < x) (hfq : 0 < fq) (hne : 3 * (1 - x) + x * fq ≠ 0) :
    (9 * (1 - x) + x * fq ^ 2) / (3 * (1 - x) + x * fq) = 3 + x * fq * (fq - 3) / (3 * (1 - x) + x * fq) := by
  grind

end RandomCondensationOfAMixedOrganosilane
